import Mathlib

/-!
# Rate dependence of the breakdown voltage of a Schottky gate under a staircase bias

A Schottky gate at reverse bias V and fixed temperature has life τ = t₀ exp(−γV), with positive constants t₀ and γ. Damage accumulates linearly as dt/τ, from 0 to failure at 1. The bias is a staircase with step height h, dwell Δt and rate R = h/Δt; step n holds the level nh. Treating nh as continuous, the damage after n steps equals 1 at an auxiliary voltage Vs, given by γVs = ln(1 + y), where y = (t₀/Δt)(1 − exp(−γh)).

In the theorems, sg = γh is the dimensionless step height and qq = t₀/Δt, so y = qq·(1 − exp(−sg)) and log(1 + qq·(1 − exp(−sg))) is γVs. At fixed step height, qq·∂/∂qq is the derivative with respect to ln R; at fixed dwell, that derivative is sg·∂/∂sg.
-/

open Real

namespace RateDependenceOfTheBreakdownVoltage

/-- When the rate is changed through the dwell at fixed step height, the slope of γVs against ln R, qq·∂(γVs)/∂qq, equals y/(1 + y). -/
theorem log_rate_slope_at_fixed_step_height (sg qq : ℝ) (hsg : 0 < sg) (hqq : 0 < qq) (hne : 1 + qq * (1 - exp (-sg)) ≠ 0) :
    qq * deriv (fun qq ↦ log (1 + qq * (1 - exp (-sg)))) qq = qq * (1 - exp (-sg)) / (1 + qq * (1 - exp (-sg))) := by
  have hder : HasDerivAt (fun qq ↦ log (1 + qq * (1 - exp (-sg)))) _ qq :=
    (((hasDerivAt_id' _).mul_const (1 - exp (-sg))).const_add 1).log hne
  rw [hder.deriv]
  ring

/-- When the rate is changed through the step height at fixed dwell, the slope of γVs against ln R, sg·∂(γVs)/∂sg, equals y/(1 + y) times the factor sg/(exp(sg) − 1). -/
theorem log_rate_slope_at_fixed_dwell (sg qq : ℝ) (hsg : 0 < sg) (hqq : 0 < qq) (hne : exp sg - 1 ≠ 0)
    (hne1 : 1 + qq * (1 - exp (-sg)) ≠ 0) :
    sg * deriv (fun sg ↦ log (1 + qq * (1 - exp (-sg)))) sg = qq * (1 - exp (-sg)) / (1 + qq * (1 - exp (-sg))) * sg / (exp sg - 1) := by
  have hder : HasDerivAt (fun sg ↦ log (1 + qq * (1 - exp (-sg)))) _ sg :=
    ((((hasDerivAt_id' _).fun_neg.exp.const_sub 1).const_mul qq).const_add 1).log hne1
  rw [hder.deriv]
  simp only [Real.exp_add, Real.exp_sub, Real.exp_neg]
  field_simp

end RateDependenceOfTheBreakdownVoltage
